import Mathlib

/-!
# Strain at the surface and at the front of a laser-launched acoustic pulse

A short laser pulse instantaneously heats an isotropic, linearly elastic half-space that is initially at rest and free of stress. The temperature rise is T₀ exp(−z/h), where z is the depth below the free surface and h is the decay length. Heat diffusion is neglected and all motion is along z. At time t after the pulse, the acoustic front is at z = vt, where v is the longitudinal sound speed. The strain along z, positive for stretching, is A[exp(−z/h)(1 − ½exp(−vt/h)) + ½exp(−(vt − z)/h)] on the shallow side of the front and A[exp(−z/h)(1 − ½exp(−vt/h)) − ½exp(−(z − vt)/h)] on the deep side. Here A = bT₀(1 + ν)/(1 − ν), with linear expansion coefficient b and Poisson's ratio ν; A is taken as positive.
-/

open Real

namespace StrainAtTheSurfaceAndAt

/-- At the free surface, z = 0, the strain formula for the shallow side of the front gives A at every time t > 0. -/
theorem strain_at_free_surface (t h v A : ℝ) (ht : 0 < t) (hh : 0 < h) (hv : 0 < v) (hA : 0 < A) :
    A * (exp ((-0) / h) * (1 - exp ((-v) * t / h) / 2) + exp ((-(v * t - 0)) / h) / 2) = A := by
  norm_num

/-- At the front, z = vt, the strain given by the shallow-side formula exceeds that given by the deep-side formula by A, at every time t > 0. -/
theorem strain_jump_at_acoustic_front (t h v A : ℝ) (ht : 0 < t) (hh : 0 < h) (hv : 0 < v) (hA : 0 < A) :
    A * (exp ((-(v * t)) / h) * (1 - exp ((-v) * t / h) / 2) + exp ((-(v * t - v * t)) / h) / 2) - A * (exp ((-(v * t)) / h) * (1 - exp ((-v) * t / h) / 2) - exp ((-(v * t - v * t)) / h) / 2) = A := by
  simp
  ring

end StrainAtTheSurfaceAndAt
